import Mathlib

/-!
# Surface field and compensating voltage in a cylindrical gate-all-around cell

A cylindrical gate-all-around cell is treated as a straight coaxial cylinder. Its channel has outer radius rc and is surrounded by a dielectric of thickness t, with the gate beginning at radius rc + t. The dielectric has uniform permittivity and holds no charge. The channel surface is an equipotential at zero and the gate is at the voltage V > 0, so the potential at distance r from the axis is V ln(r/rc)/ln(1 + t/rc). The field magnitude is the derivative of this potential with respect to r, and Es = V/(rc ln(1 + t/rc)) is its value at the channel surface. The ratio t/rc is written x. F0 is a chosen surface field magnitude that is held fixed while rc varies.
-/

open Real

namespace SurfaceFieldAndCompensatingVoltageIn

/-- The radial derivative of the potential at the channel surface r = rc equals Es = V/(rc ln(1 + t/rc)). -/
theorem field_at_channel_surface (rc t V Es : ℝ) (hrc : 0 < rc) (ht : 0 < t) (hV : 0 < V)
    (hne : rc * log (1 + t / rc) ≠ 0) (hne1 : log (1 + t / rc) ≠ 0)
    (eEs : Es = V / (rc * log (1 + t / rc))) :
    deriv (fun r ↦ V * log (r / rc) / log (1 + t / rc)) rc = Es := by
  subst eEs
  have hder : HasDerivAt (fun r ↦ V * log (r / rc) / log (1 + t / rc)) _ rc :=
    ((((hasDerivAt_id' _).div_const rc).log (by positivity)).const_mul V).div_const (log (1 + t / rc))
  rw [hder.deriv]
  field_simp

/-- The radial derivative of the potential at the gate, r = rc + t, equals the surface field Es divided by 1 + t/rc. -/
theorem field_at_gate_from_surface_field (rc t V Es : ℝ) (hrc : 0 < rc) (ht : 0 < t) (hV : 0 < V)
    (hne : rc * log (1 + t / rc) ≠ 0) (hne1 : log (1 + t / rc) ≠ 0)
    (eEs : Es = V / (rc * log (1 + t / rc))) :
    deriv (fun r ↦ V * log (r / rc) / log (1 + t / rc)) (rc + t) = Es / (1 + t / rc) := by
  subst eEs
  have hder : HasDerivAt (fun r ↦ V * log (r / rc) / log (1 + t / rc)) _ (rc + t) :=
    ((((hasDerivAt_id' _).div_const rc).log (by positivity)).const_mul V).div_const (log (1 + t / rc))
  rw [hder.deriv]
  field_simp

/-- The sensitivity of the surface field to channel radius, ∂ln Es/∂ln rc at fixed V and t, is −1 + x/((1 + x) ln(1 + x)). Its derivative with respect to x is (ln(1 + x) − x)/((1 + x)² ln²(1 + x)). -/
theorem deriv_of_radius_sensitivity (x : ℝ) (hx : 0 < x) (hne : (1 + x) * log (1 + x) ≠ 0)
    (hne1 : (1 + x) ^ 2 * (log (1 + x)) ^ 2 ≠ 0) :
    deriv (fun x ↦ (-1) + x / ((1 + x) * log (1 + x))) x = (log (1 + x) - x) / ((1 + x) ^ 2 * (log (1 + x)) ^ 2) := by
  have hder : HasDerivAt (fun x ↦ (-1) + x / ((1 + x) * log (1 + x))) _ x :=
    ((hasDerivAt_id' _).fun_div (((hasDerivAt_id' _).const_add 1).fun_mul (((hasDerivAt_id' _).const_add 1).log (by positivity))) hne).const_add (-1)
  rw [hder.deriv]
  field_simp
  ring

/-- The voltage F0 rc ln(1 + t/rc), which gives the surface field F0 at channel radius rc, has the derivative F0 [ln(1 + x) − x/(1 + x)] with respect to rc at fixed t, where x = t/rc. -/
theorem slope_of_compensating_voltage (rc t F0 : ℝ) (hrc : 0 < rc) (ht : 0 < t) (hF0 : 0 < F0) :
    deriv (fun rc ↦ F0 * rc * log (1 + t / rc)) rc = F0 * (log (1 + t / rc) - t / rc / (1 + t / rc)) := by
  have hder : HasDerivAt (fun rc ↦ F0 * rc * log (1 + t / rc)) _ rc :=
    ((hasDerivAt_id' _).const_mul F0).fun_mul ((((hasDerivAt_const _ t).fun_div (hasDerivAt_id' _) (by positivity)).const_add 1).log (by positivity))
  rw [hder.deriv]
  field_simp
  ring

/-- The slope of the compensating voltage divided by F0, ln(1 + x) − x/(1 + x), has the derivative x/(1 + x)² with respect to x. -/
theorem deriv_of_voltage_slope_factor (x : ℝ) (hx : 0 < x) :
    deriv (fun x ↦ log (1 + x) - x / (1 + x)) x = x / (1 + x) ^ 2 := by
  have hder : HasDerivAt (fun x ↦ log (1 + x) - x / (1 + x)) _ x :=
    (((hasDerivAt_id' _).const_add 1).log (by positivity)).fun_sub ((hasDerivAt_id' _).fun_div ((hasDerivAt_id' _).const_add 1) (by positivity))
  rw [hder.deriv]
  field_simp
  ring

end SurfaceFieldAndCompensatingVoltageIn
